import Mathlib

/-!
# Run-to-run control with a move penalty: the move and the error factor in one singular mode

A linear, memoryless, noise-free process with constant disturbance and target is corrected after every run by the recipe move Δu minimising |e + BΔu|² + rr·|Δu|². Here e is the error profile, B the controller's gain matrix and rr > 0 the move penalty; all quantities are dimensionless. In one singular mode of B, ss > 0 is the singular value, f1 the current error component and x the trial move component. This mode contributes (f1 + ss·x)² + rr·x² to the cost. If the process has the same modes but its true gain in this mode is g·ss, while the controller still uses ss, each run multiplies the modal error by 1 − g·ss²/(ss² + rr).
-/

open Real

namespace RunToRunControlWithA

/-- The derivative of the modal cost (f1 + ss·x)² + rr·x² with respect to the move x vanishes at x = −ss·f1/(ss² + rr). -/
theorem modal_cost_stationary_at_controller_move (rr ss f1 : ℝ) (hrr : 0 < rr) (hss : 0 < ss) :
    deriv (fun x ↦ (f1 + ss * x) ^ 2 + rr * x ^ 2) ((-ss) * f1 / (ss ^ 2 + rr)) = 0 := by
  have hder : HasDerivAt (fun x ↦ (f1 + ss * x) ^ 2 + rr * x ^ 2) _ ((-ss) * f1 / (ss ^ 2 + rr)) :=
    ((((hasDerivAt_id' _).const_mul ss).const_add f1).fun_pow 2).fun_add (((hasDerivAt_id' _).fun_pow 2).const_mul rr)
  rw [hder.deriv]
  field_simp
  ring

/-- When the ratio of true to assumed gain in the mode is g = 2(1 + rr/ss²), the per-run error factor 1 − g·ss²/(ss² + rr) equals −1. -/
theorem error_factor_eq_neg_one_at_critical_gain_ratio (rr ss : ℝ) (hrr : 0 < rr) (hss : 0 < ss) :
    1 - 2 * (1 + rr / ss ^ 2) * ss ^ 2 / (ss ^ 2 + rr) = -1 := by
  field_simp
  ring

end RunToRunControlWithA
